import Mathlib

/-!
# Gradient derivatives of the von Weizsäcker and LB94 potentials

A semilocal potential v is the functional derivative of an energy only if ∂v/∂nᵢ = Σⱼ dⱼ(∂v/∂nᵢⱼ). Here n is the spin-compensated electron density, nᵢ and nᵢⱼ are its first and second Cartesian derivatives, treated as independent arguments, and dⱼ is the total derivative along xⱼ. The theorems compute two derivatives entering this test, in atomic units.

In the von Weizsäcker potential |∇n|²/(8n²) − ∇²n/(4n), nn is n; p1, p2, p3 are ∂n/∂x₁, ∂n/∂x₂, ∂n/∂x₃; and q11, q22, q33 are ∂²n/∂x₁², ∂²n/∂x₂², ∂²n/∂x₃².

The van Leeuwen–Baerends potential (LB94) adds −β(n/2)^(1/3)F(X) to the local-density potential, with F(X) = X²/(1 + 3βX arsinh X). Here X = (|∇n|/2)/(n/2)^(4/3) is the reduced gradient of one spin density, and bb is the positive constant β.
-/

open Real

namespace GradientDerivativesOfTheVonWeizs

/-- For positive density and positive gradient components, the partial derivative of the von Weizsäcker potential with respect to the gradient component n₁ = ∂n/∂x₁, with its other arguments held fixed, is n₁/(4n²). -/
theorem von_weizsaecker_potential_deriv_wrt_gradient_component (nn p1 p2 p3 q11 q22 q33 : ℝ) (hnn : 0 < nn) (hp1 : 0 < p1) (hp2 : 0 < p2) (hp3 : 0 < p3) :
    deriv (fun p1 ↦ (p1 ^ 2 + p2 ^ 2 + p3 ^ 2) / (8 * nn ^ 2) - (q11 + q22 + q33) / (4 * nn)) p1 = p1 / (4 * nn ^ 2) := by
  have hder : HasDerivAt (fun p1 ↦ (p1 ^ 2 + p2 ^ 2 + p3 ^ 2) / (8 * nn ^ 2) - (q11 + q22 + q33) / (4 * nn)) _ p1 :=
    (((((hasDerivAt_id' _).fun_pow 2).add_const (p2 ^ 2)).add_const (p3 ^ 2)).div_const (8 * nn ^ 2)).sub_const ((q11 + q22 + q33) / (4 * nn))
  rw [hder.deriv]
  ring

/-- For X > 0, β > 0 and a nonzero denominator, the LB94 factor F(X) = X²/(1 + 3βX arsinh X) has the derivative F′(X) = X[2 + 3βX(arsinh X − X/√(1 + X²))]/(1 + 3βX arsinh X)². -/
theorem lb94_gradient_factor_deriv_wrt_reduced_gradient (X bb : ℝ) (hX : 0 < X) (hbb : 0 < bb) (hne : 1 + 3 * bb * X * arsinh X ≠ 0)
    (hne1 : (1 + 3 * bb * X * arsinh X) ^ 2 ≠ 0) :
    deriv (fun X ↦ X ^ 2 / (1 + 3 * bb * X * arsinh X)) X = X * (2 + 3 * bb * X * (arsinh X - X / √(1 + X ^ 2))) / (1 + 3 * bb * X * arsinh X) ^ 2 := by
  have hder : HasDerivAt (fun X ↦ X ^ 2 / (1 + 3 * bb * X * arsinh X)) _ X :=
    ((hasDerivAt_id' _).fun_pow 2).fun_div ((((hasDerivAt_id' _).const_mul (3 * bb)).fun_mul (hasDerivAt_id' _).arsinh).const_add 1) hne
  rw [hder.deriv]
  ring

end GradientDerivativesOfTheVonWeizs
